import Mathlib

/-!
# Third-order intercept of an amplifier: two-tone regrowth ratio and reading-error factor

A memoryless cubic amplifier has power gain G and per-tone third-order input intercept Pint. For two equal tones of total input power Pm, each tone's linear output is G·Pm/2, and each neighbouring channel receives one intermodulation line of power G·(Pm/2)³/Pint².

For a many-carrier signal, taken as Gaussian with a flat spectrum, the intercept is inferred from four readings: input power, main-channel output, adjacent-channel output and noise floor. Their errors in decibels are independent, with common standard error σ. The symbol rr is the ratio of the noise floor to the regrowth (distortion power) in one adjacent channel. For weak drive, with adjacent-channel output and floor far below the main output, the four errors enter the intercept in decibels, to first order, with coefficients 1, 1/2, −(1 + rr)/2 and rr/2. Its variance is σ² times the sum of their squares.
-/

open Real

namespace ThirdOrderInterceptOfAnAmplifier

/-- For two equal tones of total power Pm, the power of one intermodulation line divided by the linear output of both tones, with the gain cancelled, equals (Pm/Pint)²/8. -/
theorem two_tone_adjacent_to_main_ratio (Pm Pint : ℝ) (hPm : 0 < Pm) (hPint : 0 < Pint) :
    (Pm / 2) ^ 3 / Pint ^ 2 / (2 * (Pm / 2)) = (Pm / Pint) ^ 2 / 8 := by
  field_simp
  ring

/-- The squares of the weak-drive error coefficients of the intercept, 1, 1/2, −(1 + rr)/2 and rr/2, sum to (3 + rr + rr²)/2. -/
theorem weak_drive_sum_of_squared_error_coefficients (rr : ℝ) (hrr : 0 < rr) :
    1 + 1 / 4 + (1 + rr) ^ 2 / 4 + rr ^ 2 / 4 = (3 + rr + rr ^ 2) / 2 := by
  ring

end ThirdOrderInterceptOfAnAmplifier
